import Mathlib

/-!
# Sintering of two spheres by grain-boundary diffusion

Two equal solid spheres of radius a are joined by a neck of radius x, much smaller than a. Matter diffuses along the flat grain boundary to its edge and fills the neck there. The grains are rigid, no external force acts, and the grain boundary has no energy of its own. Tensile stress is positive.

r is the distance from the line of centres in the boundary plane, D the grain-boundary diffusion coefficient, d the boundary width, G the surface energy per area, W the volume of the transported unit and Th the thermal energy k_B·T. q is the radius of the concave neck profile, to leading order x²/(4a). U is the speed at which the sphere centres approach each other; U0 and Ua are its leading-order values written with q and with a. nv is the numerical factor in Ua.
-/

open Real

namespace SinteringOfTwoSpheresByGrain

/-- For the parabolic normal stress with edge value G/q, the number of units that diffuse outwards across the circle of radius r per time equals the number removed inside it per time when the centres approach at speed U. -/
theorem boundary_flux_balances_removal_for_parabolic_stress (x r D d G W Th q U : ℝ) (hx : 0 < x) (hr : 0 < r) (hD : 0 < D) (hd : 0 < d) (hG : 0 < G)
    (hW : 0 < W) (hTh : 0 < Th) (hq : 0 < q) (hU : 0 < U) :
    2 * π * r * d * D / Th * deriv (fun r ↦ G / q - U * Th * (x ^ 2 - r ^ 2) / (4 * W * D * d)) r = π * r ^ 2 * U / W := by
  have hder : HasDerivAt (fun r ↦ G / q - U * Th * (x ^ 2 - r ^ 2) / (4 * W * D * d)) _ r :=
    (((((hasDerivAt_id' _).fun_pow 2).const_sub (x ^ 2)).const_mul (U * Th)).div_const (4 * W * D * d)).const_sub (G / q)
  rw [hder.deriv]
  field_simp
  ring

/-- The edge stress G·(4a/x² − 1/x) exceeds the mean stress −2G/x by 4aG/x² times the factor 1 + x/(4a). -/
theorem edge_stress_minus_mean_stress (x a G : ℝ) (hx : 0 < x) (ha : 0 < a) (hG : 0 < G) :
    G * (4 * a / x ^ 2 - 1 / x) + 2 * G / x = G * 4 * a / x ^ 2 * (1 + x / (4 * a)) := by
  field_simp
  ring

/-- With the profile radius x²/(4a), the approach speed 8WDdG/(Th·q·x²) becomes 32WDdGa/(Th·x⁴). -/
theorem approach_speed_in_terms_of_sphere_radius (x a D d G W Th nv : ℝ) (hx : 0 < x) (ha : 0 < a) (hD : 0 < D) (hd : 0 < d) (hG : 0 < G)
    (hW : 0 < W) (hTh : 0 < Th) (env : nv = 8 * 4) :
    8 * W * D * d * G / (Th * (x ^ 2 / (4 * a)) * x ^ 2) = nv * W * D * d * G * a / (Th * x ^ 4) := by
  subst env
  field_simp

/-- At the approach speed U0, the parabolic normal stress in the boundary takes the form (G/q)·(2r²/x² − 1). -/
theorem boundary_stress_at_leading_order_speed (x r D d G W Th q U0 : ℝ) (hx : 0 < x) (hr : 0 < r) (hD : 0 < D) (hd : 0 < d)
    (hG : 0 < G) (hW : 0 < W) (hTh : 0 < Th) (hq : 0 < q)
    (eU0 : U0 = 8 * W * D * d * G / (Th * q * x ^ 2)) :
    G / q - U0 * Th * (x ^ 2 - r ^ 2) / (4 * W * D * d) = G / q * (2 * r ^ 2 / x ^ 2 - 1) := by
  subst eU0
  field_simp
  ring

/-- At the approach speed Ua, the rate π·Th·Ua²·x⁴/(8WDd) at which boundary diffusion dissipates free energy equals the rate 4πGa·Ua at which surface energy is released. -/
theorem diffusive_dissipation_eq_surface_energy_release (x a D d G W Th nv Ua : ℝ) (hx : 0 < x) (ha : 0 < a) (hD : 0 < D) (hd : 0 < d)
    (hG : 0 < G) (hW : 0 < W) (hTh : 0 < Th) (env : nv = 8 * 4)
    (eUa : Ua = nv * W * D * d * G * a / (Th * x ^ 4)) :
    π * Th * Ua ^ 2 * x ^ 4 / (8 * W * D * d) = 4 * π * G * a * Ua := by
  subst eUa env
  field_simp

end SinteringOfTwoSpheresByGrain
